import Mathlib

/-!
# Kramers–Kronig index change of a bleached photoresist with gas loss and shrinkage

Bleaching changes a photoresist's refractive index at vacuum wavelength Ls. The Kramers–Kronig relation gives this change as an integral over absorption wavelengths ls; cs is the speed of light. Ds is the measured spectral window's contribution to unexposed minus exposed index. Bs is the contribution of shorter wavelengths to the unexposed index (background index minus 1).

Model premises: the exposed film is transparent within the window, and both states at longer wavelengths; at shorter wavelengths, exposure multiplies absorption by 1−η; escaping fragments remove the fraction ps of the electrons; thickness shrinks by the fraction ss at fixed area. qs is the absorption strength bleached in the window, expressed as an electron density, divided by the unexposed electron density. The Thomas–Reiche–Kuhn sum rule then gives 1−η = (1−ps)/((1−ss)(1−qs)), and the index change is Ds+η·Bs. The variable ee scales ps, qs and ss together.
-/

open Real

namespace KramersKronigIndexChangeOfA

/-- With ω = 2π·cs/Ls and ω′ = 2π·cs/ls, the frequency kernel (cs/π)/(ω′² − ω²) times the Jacobian 2π·cs/ls² equals the wavelength kernel 1/(2π²(1 − (ls/Ls)²)), away from the pole. -/
theorem kramers_kronig_kernel_in_wavelength_form (ls Ls cs : ℝ) (hls : 0 < ls) (hLs : 0 < Ls) (hcs : 0 < cs)
    (hne : (2 * π * cs / ls) ^ 2 - (2 * π * cs / Ls) ^ 2 ≠ 0)
    (hne1 : 2 * π ^ 2 * (1 - (ls / Ls) ^ 2) ≠ 0) :
    cs / π * (2 * π * cs / ls ^ 2) / ((2 * π * cs / ls) ^ 2 - (2 * π * cs / Ls) ^ 2) = 1 / (2 * π ^ 2 * (1 - (ls / Ls) ^ 2)) := by
  field_simp

/-- The fractional loss of short-wavelength absorption, η = 1 − (1 − ps)/((1 − ss)(1 − qs)), equals (s* − ss)/(1 − ss), where s* = (ps − qs)/(1 − qs). -/
theorem short_wavelength_absorption_loss_in_terms_of_shrinkage (ps qs ss : ℝ) (hps : 0 < ps) (hqs : 0 < qs) (hss : 0 < ss)
    (hne : (1 - ss) * (1 - qs) ≠ 0) (hne1 : 1 - ss ≠ 0) (hne2 : 1 - qs ≠ 0) :
    1 - (1 - ps) / ((1 - ss) * (1 - qs)) = ((ps - qs) / (1 - qs) - ss) / (1 - ss) := by
  field_simp
  ring

/-- When ps, qs and ss are all multiplied by ee, the derivative of η with respect to ee at ee = 0 is ps − ss − qs: the fraction of electrons lost, minus the shrinkage, minus the fraction of strength bleached. -/
theorem short_wavelength_absorption_loss_to_first_order (ps qs ss : ℝ) (hps : 0 < ps) (hqs : 0 < qs) (hss : 0 < ss)
    (hne : (1 - 0 * ss) * (1 - 0 * qs) ≠ 0) :
    deriv (fun ee ↦ 1 - (1 - ee * ps) / ((1 - ee * ss) * (1 - ee * qs))) 0 = ps - ss - qs := by
  have hder : HasDerivAt (fun ee ↦ 1 - (1 - ee * ps) / ((1 - ee * ss) * (1 - ee * qs))) _ 0 :=
    ((((hasDerivAt_id' _).mul_const ps).const_sub 1).fun_div ((((hasDerivAt_id' _).mul_const ss).const_sub 1).fun_mul (((hasDerivAt_id' _).mul_const qs).const_sub 1)) (by positivity)).const_sub 1
  rw [hder.deriv]
  ring

/-- Away from the pole, the kernel 1/(1 − (ls/Ls)²) splits into Ls/2 times the sum of 1/(Ls − ls) and 1/(Ls + ls). -/
theorem wavelength_kernel_partial_fractions (ls Ls : ℝ) (hls : 0 < ls) (hLs : 0 < Ls) (hne : 1 - (ls / Ls) ^ 2 ≠ 0)
    (hne1 : Ls - ls ≠ 0) :
    1 / (1 - (ls / Ls) ^ 2) = Ls / 2 * (1 / (Ls - ls) + 1 / (Ls + ls)) := by
  grind

/-- Per unit of initial thickness, the model's optical path in excess of vacuum is Bs + Ds before exposure and Bs·(1 − η)(1 − ss) after it. The first minus the second equals Ds + Bs·(ps − qs)/(1 − qs), which does not contain the shrinkage ss. -/
theorem optical_path_change_independent_of_shrinkage (Bs Ds ps qs ss : ℝ) (hBs : 0 < Bs) (hDs : 0 < Ds) (hps : 0 < ps) (hqs : 0 < qs)
    (hss : 0 < ss) (hne : (1 - ss) * (1 - qs) ≠ 0) (hne1 : 1 - qs ≠ 0) :
    Bs + Ds - Bs * (1 - ps) / ((1 - ss) * (1 - qs)) * (1 - ss) = Ds + Bs * (ps - qs) / (1 - qs) := by
  grind

/-- Away from the pole, the weight W = ls²/(1 − (ls/Ls)²), with which absorption strength at wavelength ls enters the index at Ls, has the derivative 2·ls/(1 − (ls/Ls)²)² with respect to ls. -/
theorem derivative_of_absorption_strength_weight (ls Ls : ℝ) (hls : 0 < ls) (hLs : 0 < Ls) (hne : 1 - (ls / Ls) ^ 2 ≠ 0)
    (hne1 : (1 - (ls / Ls) ^ 2) ^ 2 ≠ 0) :
    deriv (fun ls ↦ ls ^ 2 / (1 - (ls / Ls) ^ 2)) ls = 2 * ls / (1 - (ls / Ls) ^ 2) ^ 2 := by
  have hder : HasDerivAt (fun ls ↦ ls ^ 2 / (1 - (ls / Ls) ^ 2)) _ ls :=
    ((hasDerivAt_id' _).fun_pow 2).fun_div ((((hasDerivAt_id' _).div_const Ls).fun_pow 2).const_sub 1) hne
  rw [hder.deriv]
  ring

end KramersKronigIndexChangeOfA
